import Mathlib

/-!
# Minimum pitch of phase-change cells under repeated write disturb

A spherical hot spot of radius aa reaches temperature Tₚ during N pulses of width t. A glassy cell at centre distance p takes the steady temperature Ta + (Tₚ − Ta)·aa/p during each pulse, Ta being ambient. Its crystallisation time is tₓ(T) = t₀·exp(EE/T), where EE is the activation energy divided by Boltzmann's constant. Damage adds up; ageing between pulses is neglected. For tₓ(Tₚ) < Nt < tₓ(Ta), the smallest pitch preserving the bit is p_min = aa·(Tₚ − Ta)/(T_d − Ta), with disturb temperature T_d = EE/ln(Nt/t₀). The theorems take this formula as given.

Ls is ln(Nt/t₀), ys is T_d, and Ms is the lifetime margin ln(tₓ(Ta)/(Nt)) = EE/Ta − Ls. Tb is the rise Tₚ − Ta in the theorems containing Ls or Ms, but the peak temperature Tₚ itself in the theorem containing ys.
-/

open Real

namespace MinimumPitchOfPhaseChangeCells

/-- With Tb the temperature rise of the hot spot, the logarithmic derivative of the minimum pitch aa·Tb/(T_d − Ta) with respect to Ls = ln(Nt/t₀) is T_d/(Ls·(T_d − Ta)), where T_d = EE/Ls. -/
theorem min_pitch_log_derivative_in_log_pulse_time (aa EE Ls Ta Tb : ℝ) (haa : 0 < aa) (hEE : 0 < EE) (hLs : 0 < Ls) (hTa : 0 < Ta)
    (hTb : 0 < Tb) (hne : aa * Tb / (EE / Ls - Ta) ≠ 0) (hne1 : EE / Ls - Ta ≠ 0)
    (hne2 : Ls * (EE / Ls - Ta) ≠ 0) :
    deriv (fun Ls ↦ aa * Tb / (EE / Ls - Ta)) Ls / (aa * Tb / (EE / Ls - Ta)) = EE / Ls / (Ls * (EE / Ls - Ta)) := by
  have hder : HasDerivAt (fun Ls ↦ aa * Tb / (EE / Ls - Ta)) _ Ls :=
    (hasDerivAt_const _ (aa * Tb)).fun_div (((hasDerivAt_const _ EE).fun_div (hasDerivAt_id' _) (by positivity)).sub_const Ta) hne1
  rw [hder.deriv]
  field_simp
  ring

/-- At fixed peak temperature Tb and disturb temperature ys, the derivative of the minimum pitch aa·(Tb − Ta)/(ys − Ta) with respect to the ambient temperature Ta is aa·(Tb − ys)/(ys − Ta)². -/
theorem min_pitch_derivative_in_ambient_temperature (aa ys Ta Tb : ℝ) (haa : 0 < aa) (hys : 0 < ys) (hTa : 0 < Ta) (hTb : 0 < Tb)
    (hne : ys - Ta ≠ 0) (hne1 : (ys - Ta) ^ 2 ≠ 0) :
    deriv (fun Ta ↦ aa * (Tb - Ta) / (ys - Ta)) Ta = aa * (Tb - ys) / (ys - Ta) ^ 2 := by
  have hder : HasDerivAt (fun Ta ↦ aa * (Tb - Ta) / (ys - Ta)) _ Ta :=
    (((hasDerivAt_id' _).const_sub Tb).const_mul aa).fun_div ((hasDerivAt_id' _).const_sub ys) hne
  rw [hder.deriv]
  ring

/-- With Tb the temperature rise of the hot spot and the disturb temperature written as EE/(EE/Ta − Ms), the minimum pitch equals aa·(Tb/Ta)·(EE/(Ta·Ms) − 1). -/
theorem min_pitch_in_terms_of_lifetime_margin (aa EE Ta Tb Ms : ℝ) (haa : 0 < aa) (hEE : 0 < EE) (hTa : 0 < Ta) (hTb : 0 < Tb)
    (hMs : 0 < Ms) (hne : EE / (EE / Ta - Ms) - Ta ≠ 0) (hne1 : EE / Ta - Ms ≠ 0) :
    aa * Tb / (EE / (EE / Ta - Ms) - Ta) = aa * Tb / Ta * (EE / (Ta * Ms) - 1) := by
  grind

end MinimumPitchOfPhaseChangeCells
